import Mathlib

/-!
# Sensitivity of the dispersion dipole coefficient of Mg in a Be–Mg pair

Be and Mg atoms at distance R, without overlap or retardation, are modelled as isotropic harmonic oscillators with charges ±q and frequency ω, in atomic units. The inputs, all positive, are the static polarisabilities a1 (Be) and a2 (Mg), the coefficients c1 (Be–Be) and c2 (Mg–Mg) of the dispersion energy −C/R⁶, and th = −Θzz, minus the quadrupole moment of a lone Mg atom in a static field fs along z.

The model's formulas are taken as premises. Cs = 2·c1·c2/(c1·a2/a1 + c2·a1/a2) is the Be–Mg coefficient C, and ys2 = th/(a2·fs²) is the ratio a2/q of Mg. With Ds = 6·Cs·ys2, the dispersion dipole of Mg is Ds/R⁷ in the direction from Be to Mg. The weight gs = (c1/a1²)/(c1/a1² + c2/a2²) equals ω(Be)/(ω(Be) + ω(Mg)). Each derivative varies one input and holds the others fixed.
-/

open Real

namespace SensitivityOfTheDispersionDipoleCoefficient

/-- The logarithmic derivative of the Mg dipole coefficient Ds with respect to the Be–Be dispersion coefficient c1 is 1 − gs. -/
theorem mg_dipole_coeff_log_deriv_be_be_dispersion_coeff (a1 a2 c1 c2 th fs Cs ys2 Ds gs : ℝ) (ha1 : 0 < a1) (ha2 : 0 < a2) (hc1 : 0 < c1)
    (hc2 : 0 < c2) (hth : 0 < th) (hfs : 0 < fs)
    (eCs : Cs = 2 * c1 * c2 / (c1 * a2 / a1 + c2 * a1 / a2))
    (eys2 : ys2 = th / (a2 * fs ^ 2)) (eDs : Ds = 6 * Cs * ys2)
    (egs : gs = c1 / a1 ^ 2 / (c1 / a1 ^ 2 + c2 / a2 ^ 2)) :
    deriv (fun c1 ↦ 6 * (2 * c1 * c2 / (c1 * a2 / a1 + c2 * a1 / a2)) * (th / (a2 * fs ^ 2))) c1 * c1 / Ds = 1 - gs := by
  subst egs eDs eys2 eCs
  have hder : HasDerivAt (fun c1 ↦ 6 * (2 * c1 * c2 / (c1 * a2 / a1 + c2 * a1 / a2)) * (th / (a2 * fs ^ 2))) _ c1 :=
    (((((hasDerivAt_id' _).const_mul 2).mul_const c2).fun_div ((((hasDerivAt_id' _).mul_const a2).div_const a1).add_const (c2 * a1 / a2)) (by positivity)).const_mul 6).mul_const (th / (a2 * fs ^ 2))
  rw [hder.deriv]
  field_simp

/-- The logarithmic derivative of the Mg dipole coefficient Ds with respect to the Mg polarisability a2, which enters both Cs and ys2, is −2·gs. -/
theorem mg_dipole_coeff_log_deriv_mg_polarisability (a1 a2 c1 c2 th fs Cs ys2 Ds gs : ℝ) (ha1 : 0 < a1) (ha2 : 0 < a2) (hc1 : 0 < c1)
    (hc2 : 0 < c2) (hth : 0 < th) (hfs : 0 < fs)
    (eCs : Cs = 2 * c1 * c2 / (c1 * a2 / a1 + c2 * a1 / a2))
    (eys2 : ys2 = th / (a2 * fs ^ 2)) (eDs : Ds = 6 * Cs * ys2)
    (egs : gs = c1 / a1 ^ 2 / (c1 / a1 ^ 2 + c2 / a2 ^ 2)) :
    deriv (fun a2 ↦ 6 * (2 * c1 * c2 / (c1 * a2 / a1 + c2 * a1 / a2)) * (th / (a2 * fs ^ 2))) a2 * a2 / Ds = (-2) * gs := by
  subst egs eDs eys2 eCs
  have hder : HasDerivAt (fun a2 ↦ 6 * (2 * c1 * c2 / (c1 * a2 / a1 + c2 * a1 / a2)) * (th / (a2 * fs ^ 2))) _ a2 :=
    (((hasDerivAt_const _ (2 * c1 * c2)).fun_div ((((hasDerivAt_id' _).const_mul c1).div_const a1).fun_add ((hasDerivAt_const _ (c2 * a1)).fun_div (hasDerivAt_id' _) (by positivity))) (by positivity)).const_mul 6).fun_mul ((hasDerivAt_const _ th).fun_div ((hasDerivAt_id' _).mul_const (fs ^ 2)) (by positivity))
  rw [hder.deriv]
  field_simp
  ring

/-- The logarithmic derivative of the Mg dipole coefficient Ds with respect to the Be polarisability a1 is −(1 − 2·gs). -/
theorem mg_dipole_coeff_log_deriv_be_polarisability (a1 a2 c1 c2 th fs Cs ys2 Ds gs : ℝ) (ha1 : 0 < a1) (ha2 : 0 < a2) (hc1 : 0 < c1)
    (hc2 : 0 < c2) (hth : 0 < th) (hfs : 0 < fs)
    (eCs : Cs = 2 * c1 * c2 / (c1 * a2 / a1 + c2 * a1 / a2))
    (eys2 : ys2 = th / (a2 * fs ^ 2)) (eDs : Ds = 6 * Cs * ys2)
    (egs : gs = c1 / a1 ^ 2 / (c1 / a1 ^ 2 + c2 / a2 ^ 2)) :
    deriv (fun a1 ↦ 6 * (2 * c1 * c2 / (c1 * a2 / a1 + c2 * a1 / a2)) * (th / (a2 * fs ^ 2))) a1 * a1 / Ds = -(1 - 2 * gs) := by
  subst egs eDs eys2 eCs
  have hder : HasDerivAt (fun a1 ↦ 6 * (2 * c1 * c2 / (c1 * a2 / a1 + c2 * a1 / a2)) * (th / (a2 * fs ^ 2))) _ a1 :=
    (((hasDerivAt_const _ (2 * c1 * c2)).fun_div (((hasDerivAt_const _ (c1 * a2)).fun_div (hasDerivAt_id' _) (by positivity)).fun_add (((hasDerivAt_id' _).const_mul c2).div_const a2)) (by positivity)).const_mul 6).mul_const (th / (a2 * fs ^ 2))
  rw [hder.deriv]
  field_simp
  ring

end SensitivityOfTheDispersionDipoleCoefficient
